import Mathlib

/-!
# Two soft modes at the tunnelling crossover temperature

A particle of mass m crosses the barrier V(q) = V_b−mω²q²/2+gq⁴+…, g>0, at inverse temperature β near the crossover value b0 = 2π/(ħω). Write hb = ħ, ep = 1−β/b0 and kk = mω²√(b0/(6g)). At depth x = V_b−E below the top, the abbreviated round-trip action is W ≈ hb·b0·x+W″x²/2, where W″ = b0²·hb/(2·kk²) is its second energy derivative at the top. The scaled depth is s = b0·x/(2·kk).

The soft part of the imaginary-time path is q = √2(a·cos ντ + b·sin ντ), with ν = 2π/(ħβ). The period average of q⁴ is 3(a²+b²)²/2. Wrongly treating the two modes as independent gives 3(a⁴+b⁴)/2 instead, and the action 2z(u²+v²)+u⁴+v⁴ (in units of ħ, in excess of βV_b), where (u,v) = (3·b0·g/2)^(1/4)·(a,b) and z = kk·ep. Below the crossover temperature, p = −z is positive.
-/

open Real

namespace TwoSoftModesAtTheTunnelling

/-- For positive s, b0, kk, hb and ep, the expression b0·ep·x + W″x²/(2·hb), which is βE + W/ħ − βV_b to second order in the depth x, equals 2·kk·ep·s + s² at x = 2·kk·s/b0. -/
theorem quadratic_exponent_in_scaled_depth (s b0 kk hb ep : ℝ) (hs : 0 < s) (hb0 : 0 < b0) (hkk : 0 < kk) (hhb : 0 < hb)
    (hep : 0 < ep) :
    b0 * ep * (2 * kk * s / b0) + b0 ^ 2 * hb / (2 * kk ^ 2) * (2 * kk * s / b0) ^ 2 / (2 * hb) = 2 * kk * ep * s + s ^ 2 := by
  field_simp

/-- Below the crossover temperature, with z = −p < 0, the wrong independent-mode action 2z(u² + v²) + u⁴ + v⁴ takes the value −2p² at u = v = √p. -/
theorem independent_mode_action_value_below_crossover (p : ℝ) (hp : 0 < p) :
    (-2) * p * ((√p) ^ 2 + (√p) ^ 2) + (√p) ^ 4 + (√p) ^ 4 = (-2) * p ^ 2 := by
  field_simp
  rw [Real.sq_sqrt (by positivity)]
  ring

/-- The period average of q⁴, 3(a² + b²)²/2, differs from the independent-mode expression 3(a⁴ + b⁴)/2 by the cross term 3a²b². -/
theorem independent_mode_quartic_omits_cross_term (a b : ℝ) :
    3 * (a ^ 2 + b ^ 2) ^ 2 / 2 - 3 * (a ^ 4 + b ^ 4) / 2 = 3 * a ^ 2 * b ^ 2 := by
  ring

end TwoSoftModesAtTheTunnelling
